import Mathlib

/-!
# Isotropic etching of a corrugated surface

A solid with a smooth, periodic, mirror-symmetric surface profile is etched by a gas above it. Every surface element recedes along its normal at the same rate v. Where the profile has slope p = ∂h/∂x, with h the surface height and x the coordinate along the corrugation, the surface sinks at the rate v√(1 + p²) at fixed x. An element keeps its slope and moves sideways at the derivative of this rate with respect to p.

L is the period, r the recess (etch rate times time), and kap the initial curvature ∂²h/∂x² at the valley, so 1/kap is the radius of curvature there. At late times corners stand midway between valleys. To leading order, the element at a corner started at the distance q = L/(2(1 + kap·r)) from its valley, and the peak-to-valley height is kap(1 + kap·r)q²/2.
-/

open Real

namespace IsotropicEtchingOfACorrugatedSurface

/-- The derivative of the sinking rate v√(1 + p²) with respect to the slope p is vp/√(1 + p²). This is the sideways velocity of a surface element of slope p. -/
theorem sideways_velocity_of_surface_element (p v : ℝ) (hp : 0 < p) (hv : 0 < v) :
    deriv (fun p ↦ v * √(1 + p ^ 2)) p = v * p / √(1 + p ^ 2) := by
  have hder : HasDerivAt (fun p ↦ v * √(1 + p ^ 2)) _ p :=
    ((((hasDerivAt_id' _).fun_pow 2).const_add 1).sqrt (by positivity)).const_mul v
  rw [hder.deriv]
  ring

/-- For an element of slope p that moves sideways at the derivative of the sinking rate, the height changes at the rate −v/√(1 + p²). -/
theorem vertical_velocity_of_surface_element (p v : ℝ) (hp : 0 < p) (hv : 0 < v) :
    (-v) * √(1 + p ^ 2) + p * deriv (fun p ↦ v * √(1 + p ^ 2)) p = (-v) / √(1 + p ^ 2) := by
  have hder : HasDerivAt (fun p ↦ v * √(1 + p ^ 2)) _ p :=
    ((((hasDerivAt_id' _).fun_pow 2).const_add 1).sqrt (by positivity)).const_mul v
  rw [hder.deriv]
  field_simp
  rw [Real.sq_sqrt (by positivity)]
  ring

/-- With the leading-order starting distance of the corner element inserted, the leading-order peak-to-valley height equals L²/(8(r + 1/kap)). -/
theorem leading_order_peak_to_valley_height (L r kap : ℝ) (hL : 0 < L) (hr : 0 < r) (hkap : 0 < kap) :
    kap * (1 + kap * r) / 2 * (L / (2 * (1 + kap * r))) ^ 2 = L ^ 2 / (8 * (r + 1 / kap)) := by
  field_simp
  ring

end IsotropicEtchingOfACorrugatedSurface
